import Mathlib

/-!
# l-type doubling in a linear molecule

In a linear ¹Σ⁺ molecule with one bend excited and no resonance, second-order Coriolis coupling to the stretches splits each |l|=1 level into components e and f. The doubling constant sums one term per stretch, weighted by the squared Coriolis constant ζ².

Bs is the equilibrium rotational constant; ws and wt are the harmonic quanta (energies) of a stretch and the bend; cp=(ws+wt)/(2√(ws·wt)) and cm=(ws−wt)/(2√(ws·wt)) are coupling factors.

For odd bending quantum number v≥3 and angular momentum J≥3, eta is the matrix element between |l|=1 and |l|=3 states of equal parity, dl is the diagonal energy of l=3 minus that of l=1, and Dl is the f−e splitting without this coupling.

In a bending fundamental, Ee and Ef are the component energies at J=Jr. Ground-state energies are B0·J(J+1), with B0 constant. Q lines end on f, P and R lines on e; lines carry the ground-state J.
-/

open Real

namespace LTypeDoublingInALinear

/-- Apart from its weight ζ², the term of one stretch in the doubling constant, summed over the two second-order paths with energy gaps ws − wt and ws + wt, equals (2Bs²/wt)·[1 + 4wt²/(ws² − wt²)]. -/
theorem stretch_term_of_doubling_constant (ws wt Bs cm cp : ℝ) (hws : 0 < ws) (hwt : 0 < wt) (hBs : 0 < Bs) (hne : ws - wt ≠ 0)
    (hne1 : ws ^ 2 - wt ^ 2 ≠ 0) (ecm : cm = (ws - wt) / (2 * √(ws * wt)))
    (ecp : cp = (ws + wt) / (2 * √(ws * wt))) :
    4 * Bs ^ 2 * (cp ^ 2 / (ws - wt) + cm ^ 2 / (ws + wt)) = 2 * Bs ^ 2 / wt * (1 + 4 * wt ^ 2 / (ws ^ 2 - wt ^ 2)) := by
  subst ecp ecm
  field_simp
  rw [Real.sq_sqrt (by positivity)]
  ring

/-- The second-order shift −eta²/(dl − Dl/2) of the f level by the |l| = 3 state, minus the corresponding shift −eta²/(dl + Dl/2) of the e level, equals −eta²·Dl/(dl² − Dl²/4). -/
theorem splitting_change_from_second_order_shifts_by_l3_states (eta dl Dl : ℝ) (heta : 0 < eta) (hdl : 0 < dl) (hDl : 0 < Dl) (hne : dl - Dl / 2 ≠ 0)
    (hne1 : dl ^ 2 - Dl ^ 2 / 4 ≠ 0) :
    (-eta ^ 2) / (dl - Dl / 2) + eta ^ 2 / (dl + Dl / 2) = (-eta ^ 2) * Dl / (dl ^ 2 - Dl ^ 2 / 4) := by
  grind

/-- The transition energy of the line Q(Jr), minus the mean of those of R(Jr − 1) and P(Jr + 1) with weights Jr + 1 and Jr, equals the splitting Ef − Ee, independent of B0. -/
theorem pqr_line_combination_equals_doublet_splitting (B0 Ee Ef Jr : ℝ) (hB0 : 0 < B0) (hEe : 0 < Ee) (hEf : 0 < Ef) (hJr : 0 < Jr) :
    Ef - B0 * Jr * (Jr + 1) - ((Jr + 1) * (Ee - B0 * Jr * (Jr - 1)) + Jr * (Ee - B0 * (Jr + 1) * (Jr + 2))) / (2 * Jr + 1) = Ef - Ee := by
  field_simp
  ring

end LTypeDoublingInALinear
